import Mathlib

/-!
# A cylindrical copper via in hexagonal SiC: Lamé stresses and elastic constants of the fill

A long copper via (the fill) runs along the sixfold axis of an unbounded hexagonal SiC matrix. Both solids are homogeneous, linearly elastic and perfectly bonded, with small strains and zero total axial strain. The via has radius aa, r is the distance from its axis, and Aa is the hoop strain at the wall. In the matrix the radial displacement is u = Aa·aa²/r, the radial strain is ε_r = du/dr and the hoop strain is ε_θ = u/r. With the matrix stiffnesses c11 and c12, the stresses are σ_r = c11·ε_r + c12·ε_θ and σ_θ = c12·ε_r + c11·ε_θ, and the in-plane shear modulus is G_m = (c11 − c12)/2. The fill is taken as isotropic, with Young's modulus Ef, Poisson's ratio nuf, shear modulus Gx = Ef/(2(1 + nuf)) and bulk modulus Kx = Ef/(3(1 − 2·nuf)). Its plane-strain bulk modulus is k = Kx + Gx/3.
-/

open Real

namespace ACylindricalCopperViaInHexagonal

/-- For positive r, aa, Aa, c11 and c12, the displacement u = Aa·aa²/r gives the radial stress σ_r = −2·G_m·Aa·aa²/r² in the matrix, where G_m = (c11 − c12)/2. -/
theorem matrix_radial_stress_inverse_square (r c11 c12 aa Aa : ℝ) (hr : 0 < r) (hc11 : 0 < c11) (hc12 : 0 < c12) (haa : 0 < aa)
    (hAa : 0 < Aa) :
    c11 * deriv (fun r ↦ Aa * aa ^ 2 / r) r + c12 * Aa * aa ^ 2 / r ^ 2 = (-2) * ((c11 - c12) / 2) * Aa * aa ^ 2 / r ^ 2 := by
  have hder : HasDerivAt (fun r ↦ Aa * aa ^ 2 / r) _ r :=
    (hasDerivAt_const _ (Aa * aa ^ 2)).fun_div (hasDerivAt_id' _) (by positivity)
  rw [hder.deriv]
  ring

/-- For positive r, aa, Aa, c11 and c12, the displacement u = Aa·aa²/r gives the hoop stress σ_θ = +2·G_m·Aa·aa²/r² in the matrix, where G_m = (c11 − c12)/2. -/
theorem matrix_hoop_stress_inverse_square (r c11 c12 aa Aa : ℝ) (hr : 0 < r) (hc11 : 0 < c11) (hc12 : 0 < c12) (haa : 0 < aa)
    (hAa : 0 < Aa) :
    c12 * deriv (fun r ↦ Aa * aa ^ 2 / r) r + c11 * Aa * aa ^ 2 / r ^ 2 = 2 * ((c11 - c12) / 2) * Aa * aa ^ 2 / r ^ 2 := by
  have hder : HasDerivAt (fun r ↦ Aa * aa ^ 2 / r) _ r :=
    (hasDerivAt_const _ (Aa * aa ^ 2)).fun_div (hasDerivAt_id' _) (by positivity)
  rw [hder.deriv]
  ring

/-- For an isotropic fill with positive Ef and nuf, nuf ≠ 1/2 and k = Kx + Gx/3 ≠ 0, the ratio 3·Kx/(2k) equals 1 + nuf. -/
theorem fill_bulk_moduli_ratio_eq_one_add_poisson (Ef nuf Gx Kx : ℝ) (hEf : 0 < Ef) (hnuf : 0 < nuf) (hne : 3 * (1 - 2 * nuf) ≠ 0)
    (hne1 : 2 * (Kx + Gx / 3) ≠ 0) (eGx : Gx = Ef / (2 * (1 + nuf)))
    (eKx : Kx = Ef / (3 * (1 - 2 * nuf))) :
    3 * Kx / (2 * (Kx + Gx / 3)) = 1 + nuf := by
  subst eKx eGx
  grind

/-- For an isotropic fill with positive Ef and nuf, nuf ≠ 1/2 and k = Kx + Gx/3 ≠ 0, the compliance 1/(2k) equals (1 + nuf)(1 − 2·nuf)/Ef. -/
theorem fill_plane_strain_compliance_from_young_and_poisson (Ef nuf Gx Kx : ℝ) (hEf : 0 < Ef) (hnuf : 0 < nuf) (hne : 3 * (1 - 2 * nuf) ≠ 0)
    (hne1 : 2 * (Kx + Gx / 3) ≠ 0) (eGx : Gx = Ef / (2 * (1 + nuf)))
    (eKx : Kx = Ef / (3 * (1 - 2 * nuf))) :
    1 / (2 * (Kx + Gx / 3)) = (1 + nuf) * (1 - 2 * nuf) / Ef := by
  subst eKx eGx
  grind

end ACylindricalCopperViaInHexagonal
